import Mathlib

/-!
# Dielectric sphere and cylinder in a uniform electric field

A dielectric body of radius a sits in an unbounded dielectric medium, in a static electric field that is uniform far from the body. The body is either a sphere or an infinitely long circular cylinder with its axis perpendicular to the applied field. Both materials are linear, isotropic, homogeneous and non-conducting, and there is no free charge in them or on the surface between them.

E0 is the strength of the applied field, e1 the relative permittivity of the body and e2 that of the medium. r is the distance from the centre of the sphere or from the axis of the cylinder. th is the angle from the direction of the applied field, for the cylinder in the plane across its axis.
-/

open Real

namespace DielectricSphereAndCylinderInA

/-- At the surface of the sphere, the potential inside equals the potential outside. -/
theorem sphere_potential_continuous_at_surface (th a E0 e1 e2 : ℝ) (hth : 0 < th) (ha : 0 < a) (hE0 : 0 < E0) (he1 : 0 < e1)
    (he2 : 0 < e2) :
    (-3) * e2 / (e1 + 2 * e2) * E0 * a * cos th = (-E0) * a * cos th + (e1 - e2) / (e1 + 2 * e2) * a ^ 3 * E0 * cos th / a ^ 2 := by
  field_simp
  ring

/-- At the surface of the sphere, the relative permittivity times the radial derivative of the potential has the same value inside and outside. -/
theorem sphere_permittivity_mul_radial_deriv_eq_at_surface (th a E0 e1 e2 : ℝ) (hth : 0 < th) (ha : 0 < a) (hE0 : 0 < E0) (he1 : 0 < e1)
    (he2 : 0 < e2) :
    e1 * deriv (fun r ↦ (-3) * e2 / (e1 + 2 * e2) * E0 * r * cos th) a = e2 * deriv (fun r ↦ (-E0) * r * cos th + (e1 - e2) / (e1 + 2 * e2) * a ^ 3 * E0 * cos th / r ^ 2) a := by
  have hder1 : HasDerivAt (fun r ↦ (-3) * e2 / (e1 + 2 * e2) * E0 * r * cos th) _ a :=
    ((hasDerivAt_id' _).const_mul ((-3) * e2 / (e1 + 2 * e2) * E0)).mul_const (cos th)
  have hder2 : HasDerivAt (fun r ↦ (-E0) * r * cos th + (e1 - e2) / (e1 + 2 * e2) * a ^ 3 * E0 * cos th / r ^ 2) _ a :=
    (((hasDerivAt_id' _).const_mul (-E0)).mul_const (cos th)).fun_add ((hasDerivAt_const _ ((e1 - e2) / (e1 + 2 * e2) * a ^ 3 * E0 * cos th)).fun_div ((hasDerivAt_id' _).fun_pow 2) (by positivity))
  rw [hder1.deriv, hder2.deriv]
  field_simp
  ring

/-- At the surface of the cylinder, the potential inside equals the potential outside. -/
theorem cylinder_potential_continuous_at_surface (th a E0 e1 e2 : ℝ) (hth : 0 < th) (ha : 0 < a) (hE0 : 0 < E0) (he1 : 0 < e1)
    (he2 : 0 < e2) :
    (-2) * e2 / (e1 + e2) * E0 * a * cos th = (-E0) * a * cos th + (e1 - e2) / (e1 + e2) * a ^ 2 * E0 * cos th / a := by
  field_simp
  ring

/-- At the surface of the cylinder, the relative permittivity times the radial derivative of the potential has the same value inside and outside. -/
theorem cylinder_permittivity_mul_radial_deriv_eq_at_surface (th a E0 e1 e2 : ℝ) (hth : 0 < th) (ha : 0 < a) (hE0 : 0 < E0) (he1 : 0 < e1)
    (he2 : 0 < e2) :
    e1 * deriv (fun r ↦ (-2) * e2 / (e1 + e2) * E0 * r * cos th) a = e2 * deriv (fun r ↦ (-E0) * r * cos th + (e1 - e2) / (e1 + e2) * a ^ 2 * E0 * cos th / r) a := by
  have hder1 : HasDerivAt (fun r ↦ (-2) * e2 / (e1 + e2) * E0 * r * cos th) _ a :=
    ((hasDerivAt_id' _).const_mul ((-2) * e2 / (e1 + e2) * E0)).mul_const (cos th)
  have hder2 : HasDerivAt (fun r ↦ (-E0) * r * cos th + (e1 - e2) / (e1 + e2) * a ^ 2 * E0 * cos th / r) _ a :=
    (((hasDerivAt_id' _).const_mul (-E0)).mul_const (cos th)).fun_add ((hasDerivAt_const _ ((e1 - e2) / (e1 + e2) * a ^ 2 * E0 * cos th)).fun_div (hasDerivAt_id' _) (by positivity))
  rw [hder1.deriv, hder2.deriv]
  field_simp
  ring

end DielectricSphereAndCylinderInA
